import Mathlib

/-!
# Electron localisation length: optical absorption, the ionic chain and the extrapolated estimator

The localisation length of electrons at zero temperature follows from the conductivity σ or from a ground-state average.

Absorption: a field of amplitude Ef and angular frequency w acts on charges of magnitude ec in volume Om; hb is ħ. The golden-rule absorbed power equals the Joule power Om·Ef²·Re σ/2.

Ionic chain: noninteracting electrons with hopping ts and alternating site energies ±ds have, at Bloch phase u, energies ±E with E² = ds² + 4ts²cos²u. The lower-band eigenvector is (sin(θ/2), cos(θ/2)), with θ = arctan(2ts·cos u/ds).

Sampling: a two-state illustration has ground state (cos b, sin b) and trial state (cos(b+dl), sin(b+dl)), with overlap cos dl. The operator averaged is diag(1, w), where w is now a positive number. The mixed estimate is its matrix element between these states divided by their overlap; the variational estimate is its trial-state average.
-/

open Real

namespace ElectronLocalisationLengthOpticalAbsorptionThe

/-- The photon energy hb·w times the golden-rule prefactor (2π/hb)·(ec·Ef/(2·hb·w))², divided by the Joule factor Om·Ef²/2, equals π·ec²/(hb·Om) divided by the photon energy. -/
theorem golden_rule_conductivity_prefactor (w hb Om Ef ec : ℝ) (hw : 0 < w) (hhb : 0 < hb) (hOm : 0 < Om) (hEf : 0 < Ef)
    (hec : 0 < ec) :
    hb * w * (2 * π / hb) * (ec * Ef / (2 * hb * w)) ^ 2 / (Om * Ef ^ 2 / 2) = π * ec ^ 2 / (hb * Om * hb * w) := by
  field_simp

/-- For the mixing angle θ of the ionic chain, with positive ts and ds, (dθ/du)²/4 equals ts²·ds²·sin²u/E⁴. -/
theorem squared_derivative_of_half_mixing_angle (u ts ds : ℝ) (hts : 0 < ts) (hds : 0 < ds)
    (hne : (ds ^ 2 + 4 * ts ^ 2 * (cos u) ^ 2) ^ 2 ≠ 0) :
    (deriv (fun u ↦ arctan (2 * ts * cos u / ds)) u) ^ 2 / 4 = ts ^ 2 * ds ^ 2 * (sin u) ^ 2 / (ds ^ 2 + 4 * ts ^ 2 * (cos u) ^ 2) ^ 2 := by
  have hder : HasDerivAt (fun u ↦ arctan (2 * ts * cos u / ds)) _ u :=
    (((hasDerivAt_id' _).cos.const_mul (2 * ts)).div_const ds).arctan
  rw [hder.deriv]
  field_simp
  ring

/-- In the two-state illustration with b > 0, twice the mixed estimate and the variational estimate have the same derivative with respect to the trial-state error angle dl at dl = 0. -/
theorem twice_mixed_estimate_slope_eq_variational_slope (w b : ℝ) (hw : 0 < w) (hb : 0 < b) (hne : cos 0 ≠ 0) :
    deriv (fun dl ↦ 2 * (cos b * cos (b + dl) + w * sin b * sin (b + dl)) / cos dl) 0 = deriv (fun dl ↦ (cos (b + dl)) ^ 2 + w * (sin (b + dl)) ^ 2) 0 := by
  have hder1 : HasDerivAt (fun dl ↦ 2 * (cos b * cos (b + dl) + w * sin b * sin (b + dl)) / cos dl) _ 0 :=
    (((((hasDerivAt_id' _).const_add b).cos.const_mul (cos b)).fun_add (((hasDerivAt_id' _).const_add b).sin.const_mul (w * sin b))).const_mul 2).fun_div (hasDerivAt_id' _).cos (by positivity)
  have hder2 : HasDerivAt (fun dl ↦ (cos (b + dl)) ^ 2 + w * (sin (b + dl)) ^ 2) _ 0 :=
    (((hasDerivAt_id' _).const_add b).cos.fun_pow 2).fun_add ((((hasDerivAt_id' _).const_add b).sin.fun_pow 2).const_mul w)
  rw [hder1.deriv, hder2.deriv]
  simp
  ring

end ElectronLocalisationLengthOpticalAbsorptionThe
